import Mathlib

/-!
# Anderson orthogonality: algebraic steps for the overlap of two Fermi seas

Anderson orthogonality concerns the overlap of a Fermi gas's ground states with and without a scatterer. Independent electrons fill a hard-walled sphere of radius R, with a static zero-range s-wave scatterer at its centre. The s level m has wave number mπ/R without the scatterer and (m−d_m)π/R with it, where d_m is its phase shift divided by π. The orbital overlaps are row and column factors times 1/(x−y), with x and y the unperturbed and perturbed squared wave numbers; xa, xb are values of x, and yc, yd values of y. The indices j (occupied level) and a (empty level) are written jj and aa and treated as reals; dj and da are d_j and d_a. kk is the Fermi wave number and Nn the number of occupied s orbitals per spin, so R = Nn·π/kk.
-/

open Real

namespace AndersonOrthogonalityAlgebraicStepsForThe

/-- The 2×2 determinant with entries 1/(x−y), for unperturbed squared wave numbers xa, xb and perturbed ones yc, yd, equals (xb−xa)(yc−yd) divided by the product of the four differences x−y. -/
theorem cauchy_determinant_two_by_two (xa xb yc yd : ℝ) (hxa : 0 < xa) (hxb : 0 < xb) (hyc : 0 < yc) (hyd : 0 < yd)
    (hne : (xa - yc) * (xb - yd) ≠ 0) (hne1 : (xa - yd) * (xb - yc) ≠ 0)
    (hne2 : (xa - yc) * (xa - yd) * (xb - yc) * (xb - yd) ≠ 0) :
    1 / ((xa - yc) * (xb - yd)) - 1 / ((xa - yd) * (xb - yc)) = (xb - xa) * (yc - yd) / ((xa - yc) * (xa - yd) * (xb - yc) * (xb - yd)) := by
  grind

/-- For an occupied level j and an empty level a, the ratio (y_a−x_j)(x_a−y_j)/[(x_a−x_j)(y_a−y_j)] of differences of squared wave numbers equals (1−t)(1+v). Here t = d_j·d_a/[(a−j)(a−j+d_j−d_a)] and v = d_j·d_a/[(a+j)(a+j−d_j−d_a)]. -/
theorem occupied_empty_pair_factor_factorises (aa jj dj da : ℝ) (haa : 0 < aa) (hjj : 0 < jj) (hdj : 0 < dj) (hda : 0 < da)
    (hne : (aa ^ 2 - jj ^ 2) * ((aa - da) ^ 2 - (jj - dj) ^ 2) ≠ 0)
    (hne1 : (aa - jj) * (aa - jj + dj - da) ≠ 0) (hne2 : (aa + jj) * (aa + jj - dj - da) ≠ 0) :
    ((aa - da) ^ 2 - jj ^ 2) * (aa ^ 2 - (jj - dj) ^ 2) / ((aa ^ 2 - jj ^ 2) * ((aa - da) ^ 2 - (jj - dj) ^ 2)) = (1 - dj * da / ((aa - jj) * (aa - jj + dj - da))) * (1 + dj * da / ((aa + jj) * (aa + jj - dj - da))) := by
  grind

/-- The factor 2j/[j²−(a−d_a)²] in the overlap of the unperturbed occupied orbital j with the perturbed empty orbital a has the square [1−(a−j−d_a)/(a+j−d_a)]²/(a−j−d_a)². -/
theorem squared_overlap_factor_in_index_difference_and_sum (aa jj da : ℝ) (haa : 0 < aa) (hjj : 0 < jj) (hda : 0 < da)
    (hne : jj ^ 2 - (aa - da) ^ 2 ≠ 0) (hne1 : (aa - jj - da) ^ 2 ≠ 0)
    (hne2 : aa + jj - da ≠ 0) :
    (2 * jj / (jj ^ 2 - (aa - da) ^ 2)) ^ 2 = (1 - (aa - jj - da) / (aa + jj - da)) ^ 2 / (aa - jj - da) ^ 2 := by
  grind

/-- The bulk electron density kk³/(3π²), counting both spins, times the volume of the sphere of radius Nn·π/kk equals 4π²Nn³/9. -/
theorem fermi_gas_density_times_sphere_volume (Nn kk : ℝ) (hNn : 0 < Nn) (hkk : 0 < kk) :
    kk ^ 3 / (3 * π ^ 2) * 4 * π * (Nn * π / kk) ^ 3 / 3 = 4 * π ^ 2 * Nn ^ 3 / 9 := by
  field_simp
  ring

end AndersonOrthogonalityAlgebraicStepsForThe
